import Mathlib

/-!
# Throughput of a serial multi-platen polisher and rebalancing of its polish times

A polisher carries each wafer through Ps platens in turn. Once every polish has ended, a carousel moves all wafers together in the indexing time xs; there are no other waits. The longest polish time is tm, and the polish times sum to Ts. The steady throughput is 1/(tm + xs), and its upper bound is 1/(Ts/Ps + xs). A lot has nn ≥ Ps wafers. Cut the row of platens at each of its Ps − 1 gaps and take the longest polish time on each side: Cs is the sum, over all cuts, of the smaller of these two. For two platens with original polish times p1 > p2, which remove the same film at constant rates w1 and w2, ds is the film thickness transferred from platen 1 to platen 2. The theorems are algebraic identities in positive real numbers.
-/

open Real

namespace ThroughputOfASerialMultiPlaten

/-- The time for nn + Ps indexes, nn − Ps + 1 full-tool polishes of length tm, and the filling and draining polishes, (Ps − 1)·tm + Cs, adds up to nn cycle times tm + xs plus the constant Ps·xs + Cs. -/
theorem lot_time_eq_wafers_mul_cycle_time_add_constant (nn tm xs Cs Ps : ℝ) (hnn : 0 < nn) (htm : 0 < tm) (hxs : 0 < xs) (hCs : 0 < Cs)
    (hPs : 0 < Ps) :
    (nn + Ps) * xs + (nn - Ps + 1) * tm + (Ps - 1) * tm + Cs = nn * (tm + xs) + Ps * xs + Cs := by
  ring

/-- The ratio of the steady throughput to its bound equals one minus the idle fraction: the idle time Ps·tm − Ts of a full-tool round divided by the platen time Ps·(tm + xs) available in that round. -/
theorem balance_efficiency_eq_one_sub_idle_fraction (tm xs Ts Ps : ℝ) (htm : 0 < tm) (hxs : 0 < xs) (hTs : 0 < Ts) (hPs : 0 < Ps) :
    1 / (tm + xs) / (1 / (Ts / Ps + xs)) = 1 - (Ps * tm - Ts) / (Ps * (tm + xs)) := by
  field_simp
  ring

/-- At fixed total polish time and indexing time, going from Ps to Ps + 1 platens raises the throughput bound by Ts/((Ts + Ps·xs)(Ts + (Ps + 1)·xs)). -/
theorem throughput_bound_gain_from_added_platen (xs Ts Ps : ℝ) (hxs : 0 < xs) (hTs : 0 < Ts) (hPs : 0 < Ps) :
    1 / (Ts / (Ps + 1) + xs) - 1 / (Ts / Ps + xs) = Ts / ((Ts + Ps * xs) * (Ts + (Ps + 1) * xs)) := by
  field_simp
  ring

/-- After a thickness ds is transferred from platen 1 to platen 2, the new polish times p1 − ds/w1 and p2 + ds/w2 sum to the original total plus ds·(1/w2 − 1/w1). -/
theorem total_polish_time_after_transfer (p1 p2 w1 w2 ds : ℝ) (hp1 : 0 < p1) (hp2 : 0 < p2) (hw1 : 0 < w1) (hw2 : 0 < w2)
    (hds : 0 < ds) :
    p1 - ds / w1 + (p2 + ds / w2) = p1 + p2 + ds * (1 / w2 - 1 / w1) := by
  ring

/-- Transferring the thickness w1·w2·(p1 − p2)/(w1 + w2) makes the polish time of platen 1 equal to the mean of the original times weighted by the removal rates. -/
theorem first_platen_time_at_balancing_transfer (p1 p2 w1 w2 : ℝ) (hp1 : 0 < p1) (hp2 : 0 < p2) (hw1 : 0 < w1) (hw2 : 0 < w2) :
    p1 - w1 * w2 * (p1 - p2) / (w1 + w2) / w1 = (w1 * p1 + w2 * p2) / (w1 + w2) := by
  field_simp
  ring

/-- Transferring the thickness w1·w2·(p1 − p2)/(w1 + w2) makes the polish time of platen 2 equal to the same rate-weighted mean, (w1·p1 + w2·p2)/(w1 + w2). -/
theorem second_platen_time_at_balancing_transfer (p1 p2 w1 w2 : ℝ) (hp1 : 0 < p1) (hp2 : 0 < p2) (hw1 : 0 < w1) (hw2 : 0 < w2) :
    p2 + w1 * w2 * (p1 - p2) / (w1 + w2) / w2 = (w1 * p1 + w2 * p2) / (w1 + w2) := by
  field_simp
  ring

/-- The balanced polish time (w1·p1 + w2·p2)/(w1 + w2) minus the plain mean of the two original times equals (w1 − w2)(p1 − p2)/(2(w1 + w2)). -/
theorem balanced_time_sub_mean_original_time (p1 p2 w1 w2 : ℝ) (hp1 : 0 < p1) (hp2 : 0 < p2) (hw1 : 0 < w1) (hw2 : 0 < w2) :
    (w1 * p1 + w2 * p2) / (w1 + w2) - (p1 + p2) / 2 = (w1 - w2) * (p1 - p2) / (2 * (w1 + w2)) := by
  field_simp
  ring

end ThroughputOfASerialMultiPlaten
